import Mathlib

/-!
# Auger emission from a flat-band metal: energy balance and pair counting

A slow ion is neutralised at a zero-temperature metal by one Auger event: one electron fills the ion's empty level and a second takes up the energy released. The ion's motion supplies no energy. The work function is p, and the empty level lies at depth en below the vacuum level. Occupied states have uniform density from the Fermi level down to depth d, the band width. The two electrons start at depths x and y below the Fermi level. The Pauli principle allows only pairs with x + y < w, where w = en − p, and all allowed pairs have equal weight. For en > 2p and d ≥ w, the fraction of events that excite the second electron above the vacuum level is ((en − 2p)/(en − p))². The theorems are algebraic steps in this model.
-/

open Real

namespace AugerEmissionFromAFlatBand

/-- The second electron's initial energy −(p + y), measured from the vacuum level, plus the energy en − p − x released by the first electron equals en − 2p − x − y. -/
theorem excited_electron_final_energy (x y p en : ℝ) (hx : 0 < x) (hy : 0 < y) (hp : 0 < p) (hen : 0 < en) :
    (-(p + y)) + (en - p - x) = en - 2 * p - x - y := by
  ring

/-- The expressions 2d² − (2d − w)² and w² − 2(w − d)² are equal. For d ≤ w ≤ 2d they are two forms of twice the area of allowed pairs in the square of starting depths. -/
theorem allowed_pair_area_two_forms_agree (d w : ℝ) (hd : 0 < d) (hw : 0 < w) :
    2 * d ^ 2 - (2 * d - w) ^ 2 = w ^ 2 - 2 * (w - d) ^ 2 := by
  ring

/-- When the ion's level depth is three times the work function, the wide-band expression ((en − 2p)/(en − p))² for the fraction excited above the vacuum level equals 1/4. -/
theorem wide_band_fraction_is_quarter_at_triple_work_function (p : ℝ) (hp : 0 < p) (hne : 3 * p - p ≠ 0) :
    ((3 * p - 2 * p) / (3 * p - p)) ^ 2 = 1 / 4 := by
  field_simp
  ring

end AugerEmissionFromAFlatBand
